import Mathlib

/-!
# Phase of a driven Josephson junction: two identities behind the Shapiro steps

A Josephson junction's phase φ obeys dφ/dt = 2πV/P, where t is time, V the voltage and P = h/2e the flux quantum. With critical current Ik, parallel resistance Rr, no capacitance and no noise, the current is I = Ik sin φ + V/Rr. The drive has frequency fq and phase th = 2π·fq·t.

Under voltage drive, V = V0 + Va cos th, and p0 is the junction phase at t = 0.

Under current drive, I = nn·P·fq/Rr + xx·Ik + Ia cos th. Here nn is the Shapiro step number, xx the dc bias offset from nn·P·fq/Rr in units of Ik, and Ia the ac amplitude; ph is the instantaneous value of φ. The premises give dφ/dth = Rr·(I − Ik sin ph)/(P·fq).

In both theorems every variable, including nn, is a positive real number.
-/

open Real

namespace PhaseOfADrivenJosephsonJunction

/-- The phase p0 + (V0/(P·fq))·2π·fq·t + (Va/(P·fq))·sin(2π·fq·t) has time derivative 2πV/P, where V = V0 + Va cos(2π·fq·t) is the driving voltage. -/
theorem voltage_driven_phase_satisfies_josephson_relation (t V0 Va fq P p0 : ℝ) (ht : 0 < t) (hV0 : 0 < V0) (hVa : 0 < Va) (hfq : 0 < fq)
    (hP : 0 < P) (hp0 : 0 < p0) :
    deriv (fun t ↦ p0 + V0 / (P * fq) * 2 * π * fq * t + Va / (P * fq) * sin (2 * π * fq * t)) t = 2 * π * (V0 + Va * cos (2 * π * fq * t)) / P := by
  have hder : HasDerivAt (fun t ↦ p0 + V0 / (P * fq) * 2 * π * fq * t + Va / (P * fq) * sin (2 * π * fq * t)) _ t :=
    (((hasDerivAt_id' _).const_mul (V0 / (P * fq) * 2 * π * fq)).const_add p0).fun_add (((hasDerivAt_id' _).const_mul (2 * π * fq)).sin.const_mul (Va / (P * fq)))
  rw [hder.deriv]
  field_simp

/-- Under current drive, the phase rate Rr·(I − Ik sin ph)/(P·fq) minus the derivative of nn·th + (Rr·Ia/(P·fq))·sin th with respect to th equals ε·(xx − sin ph), where ε = Ik·Rr/(P·fq). -/
theorem current_driven_residual_phase_rate (fq P th Rr Ik Ia xx ph nn : ℝ) (hfq : 0 < fq) (hP : 0 < P) (hth : 0 < th) (hRr : 0 < Rr)
    (hIk : 0 < Ik) (hIa : 0 < Ia) (hxx : 0 < xx) (hph : 0 < ph) (hnn : 0 < nn) :
    Rr * (nn * P * fq / Rr + xx * Ik + Ia * cos th - Ik * sin ph) / (P * fq) - deriv (fun th ↦ nn * th + Rr * Ia / (P * fq) * sin th) th = Ik * Rr / (P * fq) * (xx - sin ph) := by
  have hder : HasDerivAt (fun th ↦ nn * th + Rr * Ia / (P * fq) * sin th) _ th :=
    ((hasDerivAt_id' _).const_mul nn).fun_add ((hasDerivAt_id' _).sin.const_mul (Rr * Ia / (P * fq)))
  rw [hder.deriv]
  field_simp
  ring

end PhaseOfADrivenJosephsonJunction
